import Mathlib

/-!
# Three-beam imaging of a hexagonal array

A hexagonal array is imaged by three diffraction orders of equal amplitude and phase; no other order passes the pupil. The premises are scalar fields, a thin mask, an aberration-free pupil of uniform transmission, and best focus. Pupil coordinates are in units of the numerical aperture.

The orders lie at distance k from the pupil centre, at mutual angles of 120°, before a common displacement with components cx and cy.

The source is a uniformly bright disc of mutually incoherent points. A given order passes the pupil for a fraction q of the source, and a given pair of orders for a fraction w. With the intensity of a single order set to 1, the image is I = 3q + 2wS, where S is the sum of the three pairwise interference cosines and runs from −3/2 to 3.
-/

open Real

namespace ThreeBeamImagingOfAHexagonal

/-- The mean squared distance of the three displaced orders from the pupil centre equals k² plus the squared length of the displacement. -/
theorem mean_sq_distance_of_displaced_orders (cx cy k : ℝ) (hk : 0 < k) :
    (cx ^ 2 + (k + cy) ^ 2 + (cx - √3 * k / 2) ^ 2 + (cy - k / 2) ^ 2 + (cx + √3 * k / 2) ^ 2 + (cy - k / 2) ^ 2) / 3 = k ^ 2 + cx ^ 2 + cy ^ 2 := by
  grind

/-- For an image with maximum intensity 3q + 6w and minimum intensity 3q − 3w, the contrast (I_max − I_min)/(I_max + I_min) equals 3w/(2q + w). -/
theorem contrast_eq_of_pass_fractions (q w : ℝ) (hq : 0 < q) (hw : 0 < w) (hne : 3 * q + 6 * w + (3 * q - 3 * w) ≠ 0) :
    (3 * q + 6 * w - (3 * q - 3 * w)) / (3 * q + 6 * w + (3 * q - 3 * w)) = 3 * w / (2 * q + w) := by
  grind

end ThreeBeamImagingOfAHexagonal
